import Mathlib

/-!
# Electron and hole multiplication in a uniform avalanche layer

In the depleted layer of a reverse-biased p-i-n diode, electrons and holes drift in opposite directions without loss and create pairs by impact ionisation. Ionisation is local and uniform, and the carriers do not alter the field. The layer width is w > 0. The ionisation coefficients a > 0 (electrons) and b > 0 (holes) are the mean numbers of pairs one carrier creates per unit drift distance. Multiplication is photocurrent divided by injected primary current. Below breakdown, it is fn for pure electron injection from the p side and fp for pure hole injection from the n side, where

fp = (a − b)/(a − b·exp((a − b)w)), fn = exp((a − b)w)·fp.

The theorems take these expressions as given and assume that the denominator is nonzero, which requires a ≠ b. Derivatives are with respect to w at fixed a and b.
-/

open Real

namespace ElectronAndHoleMultiplicationInA

/-- The derivative of the electron multiplication with respect to the layer width equals a·fn·fp, the electron ionisation coefficient times the product of the two multiplications. -/
theorem electron_multiplication_width_derivative (a b w fp fn : ℝ) (ha : 0 < a) (hb : 0 < b) (hw : 0 < w)
    (hne : a - b * exp ((a - b) * w) ≠ 0) (efp : fp = (a - b) / (a - b * exp ((a - b) * w)))
    (efn : fn = exp ((a - b) * w) * fp) :
    deriv (fun w ↦ exp ((a - b) * w) * ((a - b) / (a - b * exp ((a - b) * w)))) w = a * fn * fp := by
  subst efn efp
  have hder : HasDerivAt (fun w ↦ exp ((a - b) * w) * ((a - b) / (a - b * exp ((a - b) * w)))) _ w :=
    ((hasDerivAt_id' _).const_mul (a - b)).exp.fun_mul ((hasDerivAt_const _ (a - b)).fun_div ((((hasDerivAt_id' _).const_mul (a - b)).exp.const_mul b).const_sub a) hne)
  rw [hder.deriv]
  field_simp
  ring

/-- The derivative of the hole multiplication with respect to the layer width equals b·fn·fp, the hole ionisation coefficient times the product of the two multiplications. -/
theorem hole_multiplication_width_derivative (a b w fp fn : ℝ) (ha : 0 < a) (hb : 0 < b) (hw : 0 < w)
    (hne : a - b * exp ((a - b) * w) ≠ 0) (efp : fp = (a - b) / (a - b * exp ((a - b) * w)))
    (efn : fn = exp ((a - b) * w) * fp) :
    deriv (fun w ↦ (a - b) / (a - b * exp ((a - b) * w))) w = b * fn * fp := by
  subst efn efp
  have hder : HasDerivAt (fun w ↦ (a - b) / (a - b * exp ((a - b) * w))) _ w :=
    (hasDerivAt_const _ (a - b)).fun_div ((((hasDerivAt_id' _).const_mul (a - b)).exp.const_mul b).const_sub a) hne
  rw [hder.deriv]
  field_simp
  ring

/-- The electron and hole multiplications satisfy b·(fn − 1) = a·(fp − 1): their excesses over 1 stand in the same ratio as the electron and hole ionisation coefficients. -/
theorem ionisation_coefficient_ratio_relation (a b w fp fn : ℝ) (ha : 0 < a) (hb : 0 < b) (hw : 0 < w)
    (hne : a - b * exp ((a - b) * w) ≠ 0) (efp : fp = (a - b) / (a - b * exp ((a - b) * w)))
    (efn : fn = exp ((a - b) * w) * fp) :
    b * (fn - 1) = a * (fp - 1) := by
  subst efn efp
  field_simp
  ring

end ElectronAndHoleMultiplicationInA
